import Mathlib

/-!
# Slurry bow wave at a retaining ring: momentum balance and inflow velocity

A pad carries a slurry film against a stationary ring of outer radius Rs. The excess film thickness dh, which cannot pass underneath, runs along the edge as a steady, thin bow wave; th is the angle from the most upstream point.

For uniform pad speed Vs, the wave's volume flow is Q = Vs·Rs·dh·sin th and its speed is uh. Per unit edge length and divided by density, pad drag is kap·(Vs·sin th − uh) and wall resistance is kap·uh, with the same constant coefficient kap. Pressure forces along the wave are neglected.

For a pad rotating at angular speed Om, the ring centre lies Ds = Rs + xs from the axis, xs being the gap between axis and ring edge; th is positive away from the axis. The pad velocity at the edge has components vx, along the pad's motion at the ring centre, and vy, along the axis-to-centre direction.
-/

open Real

namespace SlurryBowWaveAtARetaining

/-- With equal pad and wall drag coefficients of any value kap > 0, the wave speed uh = Vs·sin th / 2 satisfies the tangential momentum balance at th > 0. That is, (1/Rs)·d(Q·uh)/d(th) equals the momentum collected from the film, Vs²·dh·sin th·cos th, plus pad drag minus wall resistance. -/
theorem half_tangential_pad_speed_satisfies_equal_drag_balance (th Vs Rs dh kap uh : ℝ) (hth : 0 < th) (hVs : 0 < Vs) (hRs : 0 < Rs) (hdh : 0 < dh)
    (hkap : 0 < kap) (euh : uh = Vs * sin th / 2) :
    deriv (fun th ↦ Vs * Rs * dh * sin th * (Vs * sin th / 2)) th / Rs = Vs ^ 2 * dh * sin th * cos th + kap * (Vs * sin th - uh) - kap * uh := by
  subst euh
  have hder : HasDerivAt (fun th ↦ Vs * Rs * dh * sin th * (Vs * sin th / 2)) _ th :=
    ((hasDerivAt_id' _).sin.const_mul (Vs * Rs * dh)).fun_mul (((hasDerivAt_id' _).sin.const_mul Vs).div_const 2)
  rw [hder.deriv]
  field_simp
  ring

/-- For a rotating pad with its axis outside the ring, the edge velocity vx = Om·(Rs·sin th + Ds), vy = Om·Rs·cos th at an angle th > 0 has inward normal component vx·cos th − vy·sin th equal to Om·Ds·cos th. -/
theorem inward_velocity_of_rotating_pad_at_ring_edge (th Rs Om xs Ds vx vy : ℝ) (hth : 0 < th) (hRs : 0 < Rs) (hOm : 0 < Om) (hxs : 0 < xs)
    (eDs : Ds = Rs + xs) (evx : vx = Om * (Rs * sin th + Ds)) (evy : vy = Om * Rs * cos th) :
    vx * cos th - vy * sin th = Om * Ds * cos th := by
  subst evy evx eDs
  ring

end SlurryBowWaveAtARetaining
